import Mathlib

/-!
# Electronegativity equalisation: atomic energy, Coulomb term and electron flow

In a model of Sanderson's rule, an atom that has gained y electrons has electronegativity a1·exp(−g·y), with a1 > 0 the neutral-atom value and g > 0 a common decay constant. Electronegativity is minus the derivative of the atom's energy with respect to y. Atomic energies add, and electrostatic interaction between atoms is omitted.

To estimate that omission, take a straight O–Si–O unit with Si–O bond length dd. There y is the number of electrons each oxygen gains, so the point charges are −y, +2y, −y in units of e. Coulomb energies are divided by e²/(4πε₀).

For electron flow, a1, a2, a3 are the current electronegativities of three mutually bonded atoms. Electrons cross each bond toward the more electronegative atom at a rate equal to the electronegativity difference times the bond's positive coefficient G12, G13 or G23.
-/

open Real

namespace ElectronegativityEqualisationAtomicEnergyCoulombTerm

/-- Minus the derivative of the atomic energy (a1/g)·(exp(−g·y) − 1) with respect to the number y of electrons gained equals the electronegativity a1·exp(−g·y). -/
theorem neg_deriv_atomic_energy_eq_electronegativity (a1 g y : ℝ) (ha1 : 0 < a1) (hg : 0 < g) :
    -deriv (fun y ↦ a1 / g * (exp ((-g) * y) - 1)) y = a1 * exp ((-g) * y) := by
  have hder : HasDerivAt (fun y ↦ a1 / g * (exp ((-g) * y) - 1)) _ y :=
    (((hasDerivAt_id' _).const_mul (-g)).exp.sub_const 1).const_mul (a1 / g)
  rw [hder.deriv]
  field_simp

/-- For point charges −y, +2y, −y on a straight O–Si–O unit, the Coulomb terms of the two Si–O pairs at distance dd and the O–O pair at distance 2·dd add up to −(7/2)·y²/dd. -/
theorem linear_o_si_o_coulomb_sum (dd y : ℝ) (hdd : 0 < dd) :
    2 * (2 * y) * (-y) / dd + (-y) * (-y) / (2 * dd) = (-(7 / 2)) * y ^ 2 / dd := by
  ring

/-- For three mutually bonded atoms, minus the sum over atoms of electronegativity times net rate of electron gain equals minus the sum over bonds of the bond coefficient times the squared electronegativity difference. -/
theorem electronegativity_weighted_flow_eq_bond_sum_of_squares (a1 a2 a3 G12 G23 G13 : ℝ) (ha1 : 0 < a1) (ha2 : 0 < a2) (ha3 : 0 < a3) (hG12 : 0 < G12)
    (hG23 : 0 < G23) (hG13 : 0 < G13) :
    -(a1 * (G12 * (a1 - a2) + G13 * (a1 - a3)) + a2 * (G12 * (a2 - a1) + G23 * (a2 - a3)) + a3 * (G13 * (a3 - a1) + G23 * (a3 - a2))) = -(G12 * (a1 - a2) ^ 2 + G13 * (a1 - a3) ^ 2 + G23 * (a2 - a3) ^ 2) := by
  ring

end ElectronegativityEqualisationAtomicEnergyCoulombTerm
